import Mathlib

/-!
# Zero-temperature Glauber–Potts chain: flip probability, wall loss and linear response

A ferromagnetic q-state Potts chain starts from independent, uniformly distributed states and evolves by heat-bath updates at temperature T → 0: an updated site copies a randomly chosen neighbour. For q = 2 (Glauber's Ising chain), sg is the site's spin ±1, and sl, sr are its left and right neighbours' spins.

Walls are bonds between unequal states. Updating a one-site domain makes its two walls annihilate, with probability 1/(q − 1), or coalesce, with probability (q − 2)/(q − 1). If three adjacent sites descend from three different initial sites, the middle one is a one-site domain with probability (1 − 1/q)².

Finally, w is the probability that an update without field leaves a site in a chosen state. A field h favouring that state multiplies its heat-bath weight by exp b, where b = h/T.
-/

open Real

namespace ZeroTemperatureGlauberPottsChainFlip

/-- With p = (2 + sl + sr)/4 the probability that an update leaves the spin at +1, the flip probability, 1 − p for sg = +1 and p for sg = −1, equals Glauber's expression ½[1 − ½ sg (sl + sr)]. -/
theorem flip_probability_eq_glauber_form (sg sl sr : ℝ) :
    (1 + sg) / 2 * (1 - (2 + sl + sr) / 4) + (1 - sg) / 2 * (2 + sl + sr) / 4 = (1 - sg * (sl + sr) / 2) / 2 := by
  ring

/-- For q > 0 and q ≠ 1, the mean number of walls removed in an encounter, 2/(q − 1) + (q − 2)/(q − 1), multiplied by the factor (1 − 1/q)², equals 1 − 1/q. -/
theorem mean_walls_removed_times_one_site_domain_probability (q : ℝ) (hq : 0 < q) (hne : q - 1 ≠ 0) :
    (2 / (q - 1) + (q - 2) / (q - 1)) * (1 - 1 / q) ^ 2 = 1 - 1 / q := by
  field_simp
  ring

/-- For w > 0, the heat-bath probability of the chosen state in a field, w exp b / (w exp b + 1 − w), has the derivative w(1 − w) with respect to b at b = 0. -/
theorem heat_bath_probability_field_derivative_at_zero (w : ℝ) (hw : 0 < w) (hne : w * exp 0 + 1 - w ≠ 0) :
    deriv (fun b ↦ w * exp b / (w * exp b + 1 - w)) 0 = w * (1 - w) := by
  have hder : HasDerivAt (fun b ↦ w * exp b / (w * exp b + 1 - w)) _ 0 :=
    ((hasDerivAt_id' _).exp.const_mul w).fun_div ((((hasDerivAt_id' _).exp.const_mul w).add_const 1).sub_const w) (by positivity)
  rw [hder.deriv]
  simp
  ring

end ZeroTemperatureGlauberPottsChainFlip
